import Mathlib

/-!
# Electron–phonon energy exchange and hot-electron cooling in a metal film

An ultrashort pulse heats the electrons of a uniform, insulated metal film initially at T₀. Electrons follow a Fermi–Dirac distribution f at temperature Tₑ, with heat capacity γTₑ; phonons follow a Bose–Einstein distribution at Tₗ, with constant heat capacity Cₗ. Single phonons of energy E drive transitions between electron levels ε and ε + E, measured from the Fermi level. With x = ε/(k_B Tₑ) and y = E/(k_B Tₑ), f(ε) = 1/(eˣ + 1), and nₑ = 1/(eʸ − 1) is the Bose occupation at the electron temperature.

For cooling in the short-pulse limit, w is Tₑ, wm the peak electron temperature, wf the final common temperature, and b = Cₗ/γ. Energy conservation gives Tₗ = T₀ + (wm² − w²)/(2b) and, at equilibrium, T₀ = wf + (wf² − wm²)/(2b).
-/

open Real

namespace ElectronPhononEnergyExchangeAndHot

/-- For a lower level ε above the Fermi level and E > 0, the electronic occupation factor for phonon emission, f(ε + E)[1 − f(ε)], equals nₑ[f(ε) − f(ε + E)]. -/
theorem emission_occupation_factor_eq_bose_mul_fermi_difference (x y : ℝ) (hx : 0 < x) (hy : 0 < y) (hne : exp y - 1 ≠ 0) :
    1 / (exp (x + y) + 1) * (1 - 1 / (exp x + 1)) = (1 / (exp x + 1) - 1 / (exp (x + y) + 1)) / (exp y - 1) := by
  simp only [Real.exp_add, Real.exp_sub, Real.exp_neg]
  field_simp
  ring

/-- For a lower level ε above the Fermi level and E > 0, the electronic occupation factor for phonon absorption, f(ε)[1 − f(ε + E)], equals (nₑ + 1)[f(ε) − f(ε + E)]. -/
theorem absorption_occupation_factor_eq_bose_plus_one_mul_fermi_difference (x y : ℝ) (hx : 0 < x) (hy : 0 < y) (hne : exp y - 1 ≠ 0) :
    1 / (exp x + 1) * (1 - 1 / (exp (x + y) + 1)) = (1 / (exp x + 1) - 1 / (exp (x + y) + 1)) * (1 + 1 / (exp y - 1)) := by
  simp only [Real.exp_add, Real.exp_sub, Real.exp_neg]
  field_simp
  ring

/-- With the lattice temperature and the initial temperature expressed through energy conservation, the difference Tₑ − Tₗ factorizes as (w − wf)(w + wf + 2b)/(2b). -/
theorem electron_lattice_temperature_difference_factorizes (b wf w wm : ℝ) (hb : 0 < b) (hwf : 0 < wf) (hw : 0 < w) (hwm : 0 < wm) :
    w - (wf + (wf ^ 2 - wm ^ 2) / (2 * b)) - (wm ^ 2 - w ^ 2) / (2 * b) = (w - wf) * (w + wf + 2 * b) / (2 * b) := by
  field_simp
  ring

end ElectronPhononEnergyExchangeAndHot
